import Mathlib

/-!
# Electron trapping in an insulating film with a depleted flux

Electrons enter an insulating film at x = 0 and move only toward larger depth x. Traps of uniform density N, all empty at first, hold at most one electron each and keep it. An empty trap captures at the rate σJ, where J is the local particle flux and σ a constant cross section. Capture is the only loss of mobile electrons, and changes in their stored number are neglected.

The dose s is σ times the number of electrons injected per unit area, and xi = σNx is the dimensionless depth. The filled fraction of the traps is th = (eˢ − 1)/(eˢ − 1 + e^xi). The surviving fraction of the flux, J divided by the entrance flux, is y = eˢ/(eˢ − 1 + e^xi).
-/

open Real

namespace ElectronTrappingInAnInsulatingFilm

/-- At fixed depth, the derivative of the filled fraction with respect to the dose s equals the surviving flux fraction times the empty fraction of the traps, y(1 − th). -/
theorem deriv_filled_fraction_wrt_dose (s xi th y : ℝ) (hs : 0 < s) (hxi : 0 < xi) (hne : exp s - 1 + exp xi ≠ 0)
    (eth : th = (exp s - 1) / (exp s - 1 + exp xi)) (ey : y = exp s / (exp s - 1 + exp xi)) :
    deriv (fun s ↦ (exp s - 1) / (exp s - 1 + exp xi)) s = y * (1 - th) := by
  subst ey eth
  have hder : HasDerivAt (fun s ↦ (exp s - 1) / (exp s - 1 + exp xi)) _ s :=
    ((hasDerivAt_id' _).exp.sub_const 1).fun_div (((hasDerivAt_id' _).exp.sub_const 1).add_const (exp xi)) hne
  rw [hder.deriv]
  field_simp

/-- At fixed dose, the derivative of the surviving flux fraction with respect to the dimensionless depth xi equals minus the empty fraction of the traps times the surviving flux fraction, −(1 − th)y. -/
theorem deriv_flux_fraction_wrt_depth (s xi th y : ℝ) (hs : 0 < s) (hxi : 0 < xi) (hne : exp s - 1 + exp xi ≠ 0)
    (eth : th = (exp s - 1) / (exp s - 1 + exp xi)) (ey : y = exp s / (exp s - 1 + exp xi)) :
    deriv (fun xi ↦ exp s / (exp s - 1 + exp xi)) xi = (-(1 - th)) * y := by
  subst ey eth
  have hder : HasDerivAt (fun xi ↦ exp s / (exp s - 1 + exp xi)) _ xi :=
    (hasDerivAt_const _ (exp s)).fun_div ((hasDerivAt_id' _).exp.const_add (exp s - 1)) hne
  rw [hder.deriv]
  field_simp
  ring

/-- At zero dose, the formula for the filled fraction gives zero at every depth xi > 0. -/
theorem filled_fraction_eq_zero_at_zero_dose (xi : ℝ) (hxi : 0 < xi) (hne : exp 0 - 1 + exp xi ≠ 0) :
    (exp 0 - 1) / (exp 0 - 1 + exp xi) = 0 := by
  norm_num

/-- At the entrance plane, xi = 0, the formula for the surviving flux fraction gives one for every positive dose. -/
theorem flux_fraction_eq_one_at_entrance (s : ℝ) (hs : 0 < s) (hne : exp s - 1 + exp 0 ≠ 0) :
    exp s / (exp s - 1 + exp 0) = 1 := by
  norm_num

/-- The filled fraction of the traps equals the surviving flux fraction at the same depth and dose times the factor 1 − e⁻ˢ, which depends on the dose alone. -/
theorem filled_fraction_eq_dose_factor_mul_flux_fraction (s xi th y : ℝ) (hs : 0 < s) (hxi : 0 < xi) (hne : exp s - 1 + exp xi ≠ 0)
    (eth : th = (exp s - 1) / (exp s - 1 + exp xi)) (ey : y = exp s / (exp s - 1 + exp xi)) :
    th = (1 - exp (-s)) * y := by
  subst ey eth
  simp only [Real.exp_add, Real.exp_sub, Real.exp_neg]
  field_simp

end ElectronTrappingInAnInsulatingFilm
